import Mathlib

/-!
# Average infidelity of an exchange SWAP gate with a Zeeman difference

Two electron spins in a silicon double quantum dot have Zeeman energies differing by D. A square pulse of isotropic exchange J, lasting πħ/J, gives a gate U meant to be the SWAP gate P. There is no noise, and U refers to the frame rotating at the mean Zeeman frequency. The symbol cs is the real amplitude for exchanging two antiparallel spins, cs = sin((π/2)√(1 + x²))/√(1 + x²) with x = D/J. It equals 1 for D = 0, and the theorems treat it as a positive real number. Two results are taken as premises: the infidelity averaged over all pure two-spin states is r = (16 − |Tr V|²)/20, where V = P†U is the error operator, and Tr V = 2 + 2·cs. The theorems are algebraic rearrangements of the resulting expression for r.
-/

open Real

namespace AverageInfidelityOfAnExchangeSwap

/-- With the trace of the error operator equal to 2 + 2·cs, the average infidelity (16 − (2 + 2·cs)²)/20 equals (1 − cs)(3 + cs)/5. -/
theorem swap_infidelity_factored_form (cs : ℝ) (hcs : 0 < cs) :
    (16 - (2 + 2 * cs) ^ 2) / 20 = (1 - cs) * (3 + cs) / 5 := by
  ring

/-- The average infidelity, written as (4 − (1 + cs)²)/5, equals (4/5)(1 − cs) − (1/5)(1 − cs)², where 1 − cs is the shortfall of the exchange amplitude from its ideal value 1. -/
theorem swap_infidelity_in_powers_of_amplitude_deficit (cs : ℝ) (hcs : 0 < cs) :
    (4 - (1 + cs) ^ 2) / 5 = 4 * (1 - cs) / 5 - (1 - cs) ^ 2 / 5 := by
  ring

end AverageInfidelityOfAnExchangeSwap
